import Mathlib

/-!
# Diffusion of hydrogen atoms to a surface that removes them

Hydrogen atoms, dilute in molecular hydrogen, diffuse steadily to a flat surface and are neither created nor lost in the gas. D is their constant diffusivity and v their mean thermal speed. An atom that strikes the surface is lost with probability g. Across a layer of thickness L without bulk flow, the ratio of the atom density at the surface to that at the source is 1/(1 + g·v·L/(4·D·(1 − g/2))). This assumes a Maxwell velocity distribution at the wall with a correction linear in the density gradient.

In a stagnation flow of constant density, z is the distance from the surface and rho the distance from the axis. The gas moves outward at b·rho·z and toward the surface at b·z², with b a positive constant. There, slope is the derivative of the atom density with respect to z, divided by its value at the surface.
-/

open Real

namespace DiffusionOfHydrogenAtomsToA

/-- For g = 1, when every atom that strikes the surface is lost, the expression for the ratio of surface to source density becomes 1/(1 + v·L/(2·D)). -/
theorem density_ratio_at_unit_loss_probability (v L D : ℝ) (hv : 0 < v) (hL : 0 < L) (hD : 0 < D)
    (hne : 1 + 1 * v * L / (4 * D * (1 - 1 / 2)) ≠ 0) (hne1 : 4 * D * (1 - 1 / 2) ≠ 0) :
    1 / (1 + 1 * v * L / (4 * D * (1 - 1 / 2))) = 1 / (1 + v * L / (2 * D)) := by
  ring

/-- The outward velocity b·rho·z and the speed b·z² toward the surface satisfy the continuity equation for constant density: the radial divergence of the outward flow equals the derivative of the speed toward the surface with respect to z. -/
theorem stagnation_flow_satisfies_continuity (b z rho : ℝ) (hb : 0 < b) (hz : 0 < z) (hrho : 0 < rho) :
    deriv (fun rho ↦ rho * b * rho * z) rho / rho = deriv (fun z ↦ b * z ^ 2) z := by
  have hder1 : HasDerivAt (fun rho ↦ rho * b * rho * z) _ rho :=
    (((hasDerivAt_id' _).mul_const b).fun_mul (hasDerivAt_id' _)).mul_const z
  have hder2 : HasDerivAt (fun z ↦ b * z ^ 2) _ z :=
    ((hasDerivAt_id' _).fun_pow 2).const_mul b
  rw [hder1.deriv, hder2.deriv]
  field_simp
  ring

/-- The relative density slope exp(−b·z³/(3·D)) satisfies the steady balance of diffusion and flow: D times its derivative with respect to z equals −b·z² times the slope itself. -/
theorem density_slope_satisfies_diffusion_flow_balance (D b z slope : ℝ) (hD : 0 < D) (hb : 0 < b) (hz : 0 < z)
    (eslope : slope = exp ((-b) * z ^ 3 / (3 * D))) :
    D * deriv (fun z ↦ exp ((-b) * z ^ 3 / (3 * D))) z = (-b) * z ^ 2 * slope := by
  subst eslope
  have hder : HasDerivAt (fun z ↦ exp ((-b) * z ^ 3 / (3 * D))) _ z :=
    ((((hasDerivAt_id' _).fun_pow 3).const_mul (-b)).div_const (3 * D)).exp
  rw [hder.deriv]
  field_simp
  ring

end DiffusionOfHydrogenAtomsToA
